import Mathlib

/-!
# Residence times and conversion under a uniform showerhead

Gas enters the gap of height H between a showerhead and a parallel substrate with uniform volume flux V (volume per area and time) and leaves at the rim. The flow is steady and axisymmetric, with constant density, no net flow through the substrate and no radial mixing. At radius r the gas moves at the height-averaged radial velocity u(r) = Vr/(2H). The fraction of leaving gas that has stayed longer than a time t is F(t) = exp(−Vt/H), and the mean residence time is τ = H/V. Tetraethoxysilane (TEOS) reacts in the gas alone with excess ozone, at a constant rate k per TEOS molecule. With D = kτ, the fraction reacted at the rim is X(D) = D/(1 + D). Doubling H at fixed V and k doubles D. The theorems take these expressions for u, F and X as given.
-/

open Real

namespace ResidenceTimesAndConversionUnderA

/-- For positive r, H and V, the radial velocity u(r) = Vr/(2H) satisfies the height-averaged continuity equation (H/r) · d(r·u)/dr = V. -/
theorem radial_velocity_satisfies_continuity (r H V : ℝ) (hr : 0 < r) (hH : 0 < H) (hV : 0 < V) :
    deriv (fun r ↦ r * V * r / (2 * H)) r * H / r = V := by
  have hder : HasDerivAt (fun r ↦ r * V * r / (2 * H)) _ r :=
    (((hasDerivAt_id' _).mul_const V).fun_mul (hasDerivAt_id' _)).div_const (2 * H)
  rw [hder.deriv]
  field_simp
  ring

/-- For positive t, H and V, the residence time density −dF/dt belonging to F(t) = exp(−Vt/H) equals (V/H) · exp(−Vt/H). -/
theorem residence_time_density_is_exponential (t H V : ℝ) (ht : 0 < t) (hH : 0 < H) (hV : 0 < V) :
    -deriv (fun t ↦ exp ((-V) * t / H)) t = V / H * exp ((-V) * t / H) := by
  have hder : HasDerivAt (fun t ↦ exp ((-V) * t / H)) _ t :=
    (((hasDerivAt_id' _).const_mul (-V)).div_const H).exp
  rw [hder.deriv]
  ring

end ResidenceTimesAndConversionUnderA
